import Mathlib

/-!
# Acoustic damping of an adsorbate mode: foot force and loss rate

A molecule of mass ms is tied by a linear spring to a rigid, massless hemispherical foot on the free surface of an elastic half-space. The solid has one displacement component, stiffness mur and sound speed cr. The foot has radius ar and sends out a spherical wave; r is the distance from its centre and t is time. Its displacement is taken as exp(sr·t), with sr a real rate.

The half-space acts on the foot as a spring Ks in parallel with a dashpot Ks·ts, where ts is the foot radius divided by the sound speed. The coupled motion has the characteristic polynomial (s² + gs·s + ws²)(s + bs): gs is the energy loss rate of the oscillation, ws the modulus of its complex angular frequency, and bs the relaxation rate of the non-oscillating solution. The molecule's spring constant is ms·ts·bs·ws².
-/

open Real

namespace AcousticDampingOfAnAdsorbateMode

/-- For the outgoing wave (ar/r)·exp(sr·(t − (r − ar)/cr)), the stress −mur·∂u/∂r at r = ar times the hemisphere area 2π·ar² equals 2π·mur·ar·(1 + sr·ar/cr)·exp(sr·t). -/
theorem foot_force_of_outgoing_spherical_wave (ar cr sr t mur : ℝ) (har : 0 < ar) (hcr : 0 < cr) (hsr : 0 < sr) (ht : 0 < t)
    (hmur : 0 < mur) :
    (-2) * π * ar ^ 2 * mur * deriv (fun r ↦ ar / r * exp (sr * (t - (r - ar) / cr))) ar = 2 * π * mur * ar * (1 + sr * ar / cr) * exp (sr * t) := by
  have hder : HasDerivAt (fun r ↦ ar / r * exp (sr * (t - (r - ar) / cr))) _ ar :=
    ((hasDerivAt_const _ ar).fun_div (hasDerivAt_id' _) (by positivity)).fun_mul (((((hasDerivAt_id' _).sub_const ar).div_const cr).const_sub t).const_mul sr).exp
  rw [hder.deriv]
  grind

/-- With bs = ws²/(ws²·ts − gs), the difference between the two sides of the coefficient condition bs + gs = (ms·ts·bs·ws² + Ks)/(Ks·ts), multiplied by ts·(ws²·ts − gs), equals the difference between the two sides of the loss-rate equation gs·(1 + ws²·ts² − gs·ts) = ms·ts·ws⁴/Ks. -/
theorem coefficient_condition_reduces_to_loss_rate_equation (ws ts gs Ks ms bs : ℝ) (hws : 0 < ws) (hts : 0 < ts) (hgs : 0 < gs) (hKs : 0 < Ks)
    (hms : 0 < ms) (hne : ws ^ 2 * ts - gs ≠ 0) (ebs : bs = ws ^ 2 / (ws ^ 2 * ts - gs)) :
    (ts * (bs + gs) - 1 - ms * ts * bs * ws ^ 2 / Ks) * (ws ^ 2 * ts - gs) = gs * (1 + ws ^ 2 * ts ^ 2 - gs * ts) - ms * ts * ws ^ 4 / Ks := by
  subst ebs
  grind

end AcousticDampingOfAnAdsorbateMode
